import Mathlib

/-!
# Adatom capture at the edge of a flat strip

Adspecies arrive on a long, flat strip between two growth areas, diffuse, and either desorb or are captured at an edge. They are dilute and independent and do not nucleate on the strip. The edges absorb perfectly, and the state is steady.

The strip has width w and occupies −w/2 < x < w/2. F is the uniform adsorption rate per area and time, tau the desorption time, Dsym the diffusivity and L = √(Dsym·tau) the diffusion length. Diffusivity and desorption time are the same everywhere on the strip. The density of adspecies per area is n(x) = F·tau·(1 − cosh(x/L)/cosh(w/(2L))), and both theorems start from this formula.
-/

open Real

namespace AdatomCaptureAtTheEdgeOf

/-- The density n(x) is zero at the right-hand edge, x = w/2. The equation is written with 1 added to both sides. -/
theorem density_vanishes_at_right_edge (w L F tau : ℝ) (hw : 0 < w) (hL : 0 < L) (hF : 0 < F) (htau : 0 < tau) :
    F * tau * (1 - cosh (w / 2 / L) / cosh (w / (2 * L))) + 1 = 1 := by
  field_simp
  ring

/-- For the density n(x), the diffusive flux −Dsym·dn/dx at the right-hand edge, x = w/2, equals F·L·tanh(w/(2L)). -/
theorem diffusive_flux_at_right_edge (w L F tau Dsym : ℝ) (hw : 0 < w) (hL : 0 < L) (hF : 0 < F) (htau : 0 < tau)
    (eDsym : Dsym = L ^ 2 / tau) :
    (-Dsym) * deriv (fun x ↦ F * tau * (1 - cosh (x / L) / cosh (w / (2 * L)))) (w / 2) = F * L * tanh (w / (2 * L)) := by
  subst eDsym
  have hder : HasDerivAt (fun x ↦ F * tau * (1 - cosh (x / L) / cosh (w / (2 * L)))) _ (w / 2) :=
    ((((hasDerivAt_id' _).div_const L).cosh.div_const (cosh (w / (2 * L)))).const_sub 1).const_mul (F * tau)
  rw [hder.deriv]
  rw [Real.tanh_eq_sinh_div_cosh]
  field_simp

end AdatomCaptureAtTheEdgeOf
